import Mathlib

/-!
# Slow growth of a pulsed plasma sheath: ion collection and first-order corrections

A flat target in a uniform plasma (density n₀) is stepped to a constant negative voltage. Cold, collisionless ions rest until the sheath edge passes them. The sheath width is s, initially s₀; y = s/s₀; ω is the ion plasma frequency. The edge speed is w, wd = dw/dt, and tau is the time since the edge passed an ion sheet.

At leading order for slow growth, w = ωs₀·2/(9y²), the transit time is T = 3y/ω, and eta = wT/s = 2/(3y²) is the fractional growth per transit, also the fraction of uncovered ions still in flight.

With β = (T/w)·wd, integrating over ion sheets gives the width s = ω²wT³A/6 and the voltage condition s₀² = ω²w²T⁴B/4, where to first order A = 1 + 6/(ωT)² − 3β/4 and B = 1 + 4/(ωT)² − 6β/5.
-/

open Real

namespace SlowGrowthOfAPulsedPlasma

/-- The number of ions collected per area, in units of n₀s₀, is y − 2/(3y). Its derivative with respect to y is 1 + 2/(3y²), that is, 1 + eta. -/
theorem deriv_collected_ions_eq_one_add_eta (y : ℝ) (hy : 0 < y) :
    deriv (fun y ↦ y - 2 / (3 * y)) y = 1 + 2 / (3 * y ^ 2) := by
  have hder : HasDerivAt (fun y ↦ y - 2 / (3 * y)) _ y :=
    (hasDerivAt_id' _).fun_sub ((hasDerivAt_const _ 2).fun_div ((hasDerivAt_id' _).const_mul 3) (by positivity))
  rw [hder.deriv]
  ring

/-- The derivative of the scaled edge speed 2/(9y²) with respect to y, multiplied by the scaled transit time 3y, equals −2·2/(3y²). This is β = −2·eta for the leading-order solution. -/
theorem relative_edge_speed_change_per_transit_eq_neg_two_eta (y : ℝ) (hy : 0 < y) :
    deriv (fun y ↦ 2 / (9 * y ^ 2)) y * 3 * y = (-2) * (2 / (3 * y ^ 2)) := by
  have hder : HasDerivAt (fun y ↦ 2 / (9 * y ^ 2)) _ y :=
    (hasDerivAt_const _ 2).fun_div (((hasDerivAt_id' _).fun_pow 2).const_mul 9) (by positivity)
  rw [hder.deriv]
  field_simp
  ring

/-- In the voltage integrand, the edge's advance since it passed a sheet is approximated by w·tau − wd·tau²/2, and its speed at that passage by w − wd·tau. The derivative of their product with respect to wd, at wd = 0, is −(3/2)·w·tau². -/
theorem voltage_integrand_first_order_coefficient (w tau : ℝ) (hw : 0 < w) (htau : 0 < tau) :
    deriv (fun wd ↦ (w * tau - wd * tau ^ 2 / 2) * (w - wd * tau)) 0 = (-(3 / 2)) * w * tau ^ 2 := by
  have hder : HasDerivAt (fun wd ↦ (w * tau - wd * tau ^ 2 / 2) * (w - wd * tau)) _ 0 :=
    ((((hasDerivAt_id' _).mul_const (tau ^ 2)).div_const 2).const_sub (w * tau)).fun_mul (((hasDerivAt_id' _).mul_const tau).const_sub w)
  rw [hder.deriv]
  ring

/-- With 1/(ωT)² = eta/6 and β = −2·eta inserted, the first-order factor A of the width equals 1 + (5/2)·eta. -/
theorem width_correction_factor_in_terms_of_eta (eta : ℝ) (heta : 0 < eta) :
    1 + 6 * eta / 6 - 3 / 4 * ((-2) * eta) = 1 + 5 * eta / 2 := by
  ring

/-- With 1/(ωT)² = eta/6 and β = −2·eta inserted, the first-order factor B of the voltage condition equals 1 + (46/15)·eta. -/
theorem voltage_correction_factor_in_terms_of_eta (eta : ℝ) (heta : 0 < eta) :
    1 + 4 * eta / 6 - 6 / 5 * ((-2) * eta) = 1 + 46 * eta / 15 := by
  ring

end SlowGrowthOfAPulsedPlasma
